import Mathlib

/-!
# Count and gap statistics of Poisson-distributed grain boundaries in a polysilicon channel

Grain boundaries cross the polysilicon tube that forms the channel of a vertical memory string. The electrons trapped on them shift the threshold voltage of a cell, so the shift varies with the number of boundaries under the gate. The axial positions of the boundaries are assumed to form a Poisson sequence with mean spacing gs. The variable Ls is the length in which boundaries are counted, the gate length. The generating function of the count is G = ∑ₙ sⁿPₙ = exp((s − 1)·Ls/gs), where Pₙ is the probability of n boundaries in that length and s is a dimensionless auxiliary variable. The gap between successive boundaries exceeds an axial distance z with probability exp(−z/gs). These two expressions are taken as given, and the theorems compute their derivatives with respect to Ls and z, respectively.
-/

open Real

namespace CountAndGapStatisticsOfPoisson

/-- For positive s, Ls and gs, the generating function G = exp((s − 1)·Ls/gs) of the boundary count satisfies ∂G/∂Ls = (s − 1)·G/gs. -/
theorem count_generating_function_deriv_gate_length (s Ls gs : ℝ) (hs : 0 < s) (hLs : 0 < Ls) (hgs : 0 < gs) :
    deriv (fun Ls ↦ exp ((s - 1) * Ls / gs)) Ls = (s - 1) * exp ((s - 1) * Ls / gs) / gs := by
  have hder : HasDerivAt (fun Ls ↦ exp ((s - 1) * Ls / gs)) _ Ls :=
    (((hasDerivAt_id' _).const_mul (s - 1)).div_const gs).exp
  rw [hder.deriv]
  ring

/-- For positive z and gs, the negative derivative with respect to z of exp(−z/gs), the probability that a gap exceeds z, equals the exponential gap density exp(−z/gs)/gs. -/
theorem neg_deriv_gap_survival_eq_gap_density (z gs : ℝ) (hz : 0 < z) (hgs : 0 < gs) :
    -deriv (fun z ↦ exp ((-z) / gs)) z = exp ((-z) / gs) / gs := by
  have hder : HasDerivAt (fun z ↦ exp ((-z) / gs)) _ z :=
    ((hasDerivAt_id' _).fun_neg.div_const gs).exp
  rw [hder.deriv]
  ring

end CountAndGapStatisticsOfPoisson
